import Mathlib

/-!
# Wave equation and level spacings of a Pöschl–Teller quantum well

An electron of constant mass m* in a well of width L sees the potential V₁/sin²θ + V₂/cos²θ, with θ = π·position/(2L) and V₁, V₂ ≥ 0, not both zero. Its envelope function ψ vanishes at both walls. The energy unit is ε = π²ℏ²/(8m*L²).

The wall parameters kap, lam ≥ 1 satisfy V₁/ε = kap(kap−1) and V₂/ε = lam(lam−1). The energy is ε·kk², and z = sin²θ. The levels Eₙ = ε(2n+1+x)² are taken as given, where x = kap+lam−1; nn stands for the index n and is a positive real in the theorems.

The dimensionless strength is u = √(U/ε), with U = (√V₁+√V₂)². For the symmetric well (V₁ = V₂), x = √(1+u²) and the lowest spacing is Δ₀ = 4ε(2+x). Its two-term oscillator approximation is Δ_osc = ℏω+8ε, with oscillator quantum ℏω = 4εu.
-/

open Real

namespace WaveEquationAndLevelSpacingsOf

/-- For z > 0 and z ≠ 1, the coefficient of ψ in the wave equation written in z, with leading term d²ψ/dz², has the form it takes in Riemann's P-equation. The exponent products are (kap/2)·((1−kap)/2) at z = 0, (lam/2)·((1−lam)/2) at z = 1 and −kk²/4 at infinity. -/
theorem wave_equation_coefficient_has_riemann_form (kap lam kk z : ℝ) (hkap : 0 < kap) (hlam : 0 < lam) (hkk : 0 < kk) (hz : 0 < z)
    (hne : 4 * z * (1 - z) ≠ 0) (hne1 : 1 - z ≠ 0) (hne2 : z * (z - 1) ≠ 0)
    (hne3 : z - 1 ≠ 0) :
    (kk ^ 2 - kap * (kap - 1) / z - lam * (lam - 1) / (1 - z)) / (4 * z * (1 - z)) = ((-kk ^ 2) / 4 - kap / 2 * ((1 - kap) / 2) / z + lam / 2 * ((1 - lam) / 2) / (z - 1)) / (z * (z - 1)) := by
  field_simp
  ring

/-- In units of ε, the spacing Eₙ₊₁ − Eₙ between adjacent levels equals 4(x + 2·nn + 2). -/
theorem level_spacing_linear_in_index (x nn : ℝ) (hx : 0 < x) (hnn : 0 < nn) :
    (2 * nn + 3 + x) ^ 2 - (2 * nn + 1 + x) ^ 2 = 4 * (x + 2 * nn + 2) := by
  ring

/-- In units of ε, the level (2·nn + 1 + x)² equals the level 4(nn+1)² of a box of width L multiplied by 1 + (x−1)/(nn+1) + (x−1)²/(4(nn+1)²). -/
theorem level_eq_box_level_times_wall_factor (x nn : ℝ) (hx : 0 < x) (hnn : 0 < nn) :
    (2 * nn + 1 + x) ^ 2 = 4 * (nn + 1) ^ 2 * (1 + (x - 1) / (nn + 1) + (x - 1) ^ 2 / (4 * (nn + 1) ^ 2)) := by
  field_simp
  ring

/-- For the symmetric well, the relative error 1 − Δ_osc/Δ₀ of the two-term oscillator approximation to the lowest spacing equals (√(1+u²) − u)/(√(1+u²) + 2). -/
theorem relative_error_of_oscillator_spacing (u : ℝ) (hu : 0 < u) :
    1 - (4 * u + 8) / (4 * (2 + √(1 + u ^ 2))) = (√(1 + u ^ 2) - u) / (√(1 + u ^ 2) + 2) := by
  field_simp
  ring

end WaveEquationAndLevelSpacingsOf
